import Mathlib

/-!
# Capacitance slope of uniform border traps

Border traps in a gate dielectric exchange electrons with a nondegenerate channel by tunnelling. Their density N per volume and energy is constant up to depth d; their capture time at depth x is τ(x) = τ₀exp(2Kx). A small signal potential of angular frequency ω is uniform across this layer. With u = ωτ(x), the trap capacitance per area is taken as C = C₀∫A(u)/u du from ωτ₀ to ωτ(d), where C₀ = q²N/(2K) and q is the elementary charge. The in-phase response summed over trap energies is A(u) = arctan(u)/u, named Af. If instead all traps at one depth relax with the single time τ(x), it is 1/(1+u²).

Further, en = (E−E_F)/kT is the trap level measured from the Fermi level in units of kT, fer is its equilibrium occupancy, rr = τ(d)/τ₀ and y = ln(ωτ₀).
-/

open Real

namespace CapacitanceSlopeOfUniformBorderTraps

/-- The derivative of the Fermi occupancy fer = 1/(1 + exp(en)) with respect to the reduced energy en is −fer(1 − fer). -/
theorem fermi_function_derivative (en fer : ℝ) (efer : fer = 1 / (1 + exp en)) :
    deriv (fun en ↦ 1 / (1 + exp en)) en = (-fer) * (1 - fer) := by
  subst efer
  have hder : HasDerivAt (fun en ↦ 1 / (1 + exp en)) _ en :=
    (hasDerivAt_const _ 1).fun_div ((hasDerivAt_id' _).exp.const_add 1) (by positivity)
  rw [hder.deriv]
  field_simp
  ring

/-- For u > 0, the function R(u) = ln u − ½ ln(1 + u²) − arctan(u)/u has the derivative A(u)/u, the integrand of the trap capacitance. -/
theorem capacitance_integrand_antiderivative (u Af : ℝ) (hu : 0 < u) (eAf : Af = arctan u / u) :
    deriv (fun u ↦ log u - log (1 + u ^ 2) / 2 - arctan u / u) u = Af / u := by
  subst eAf
  have hder : HasDerivAt (fun u ↦ log u - log (1 + u ^ 2) / 2 - arctan u / u) _ u :=
    (((hasDerivAt_id' _).log (by positivity)).fun_sub (((((hasDerivAt_id' _).fun_pow 2).const_add 1).log (by positivity)).div_const 2)).fun_sub ((hasDerivAt_id' _).arctan.fun_div (hasDerivAt_id' _) (by positivity))
  rw [hder.deriv]
  field_simp
  ring

/-- For rr > 0, the derivative of the reduced capacitance C/C₀ = R(rr·exp y) − R(exp y) with respect to y = ln(ωτ₀) is −[A(exp y) − A(rr·exp y)]. This is minus the difference between the in-phase responses at the channel and at depth d. -/
theorem capacitance_slope_in_log_frequency (rr y : ℝ) (hrr : 0 < rr) :
    deriv (fun y ↦ log (rr * exp y) - log (1 + (rr * exp y) ^ 2) / 2 - arctan (rr * exp y) / (rr * exp y) - (log (exp y) - log (1 + (exp y) ^ 2) / 2 - arctan (exp y) / exp y)) y = -(arctan (exp y) / exp y - arctan (rr * exp y) / (rr * exp y)) := by
  have hder : HasDerivAt (fun y ↦ log (rr * exp y) - log (1 + (rr * exp y) ^ 2) / 2 - arctan (rr * exp y) / (rr * exp y) - (log (exp y) - log (1 + (exp y) ^ 2) / 2 - arctan (exp y) / exp y)) _ y :=
    (((((hasDerivAt_id' _).exp.const_mul rr).log (by positivity)).fun_sub ((((((hasDerivAt_id' _).exp.const_mul rr).fun_pow 2).const_add 1).log (by positivity)).div_const 2)).fun_sub (((hasDerivAt_id' _).exp.const_mul rr).arctan.fun_div ((hasDerivAt_id' _).exp.const_mul rr) (by positivity))).fun_sub ((((hasDerivAt_id' _).exp.log (by positivity)).fun_sub (((((hasDerivAt_id' _).exp.fun_pow 2).const_add 1).log (by positivity)).div_const 2)).fun_sub ((hasDerivAt_id' _).exp.arctan.fun_div (hasDerivAt_id' _).exp (by positivity)))
  rw [hder.deriv]
  field_simp
  ring

/-- For u > 0, u times the derivative of ln u − ½ ln(1 + u²) equals 1/(1 + u²), the in-phase response for a single relaxation time at each depth. -/
theorem single_relaxation_time_capacitance_antiderivative (u : ℝ) (hu : 0 < u) :
    deriv (fun u ↦ log u - log (1 + u ^ 2) / 2) u * u = 1 / (1 + u ^ 2) := by
  have hder : HasDerivAt (fun u ↦ log u - log (1 + u ^ 2) / 2) _ u :=
    ((hasDerivAt_id' _).log (by positivity)).fun_sub (((((hasDerivAt_id' _).fun_pow 2).const_add 1).log (by positivity)).div_const 2)
  rw [hder.deriv]
  field_simp
  ring

end CapacitanceSlopeOfUniformBorderTraps
